import Mathlib

/-!
# Pair coefficients and direction sums for field-annealed Fe–Co alloys

An alloy of Fe and Co is annealed with its magnetisation along one direction, and the magnetisation is later turned to another. Each pair of neighbouring metal atoms has a directional energy: a coefficient times (u·m)² − 1/3, with u the unit vector along the bond and m the one along the magnetisation. The coefficient is lAA for Co–Co, lBB for Fe–Fe and lAB for Fe–Co. The occupations p and q of the two sites are 1 for Fe and 0 for Co.

The unit vectors (b1, b2, b3) and (a1, a2, a3) give the magnetisation direction during and after the anneal, in orthogonal axes. Their polar angles from axis 3 are t2 and t1, their azimuths from axis 1 are f2 and f1. Sd is the sum of aᵢ²bᵢ² over the three axes, and Pd the sum of aᵢaⱼbᵢbⱼ over the three pairs of different axes.
-/

open Real

namespace PairCoefficientsAndDirectionSumsFor

/-- The coefficient of a pair is a constant, plus a term proportional to the sum of the two site occupations, plus a term proportional to their product. The factor of the product is lAA + lBB − 2·lAB. -/
theorem pair_coefficient_in_site_occupations (lAA lBB lAB p q : ℝ) :
    lAA * (1 - p) * (1 - q) + lBB * p * q + lAB * (p * (1 - q) + q * (1 - p)) = lAA + (lAB - lAA) * (p + q) + (lAA + lBB - 2 * lAB) * p * q := by
  ring

/-- Sd + 2·Pd equals the squared cosine of the angle between the magnetisation directions during and after the anneal. -/
theorem direction_sums_eq_sq_dot_product (t1 f1 t2 f2 a1 a2 a3 b1 b2 b3 Pd Sd : ℝ) (ea1 : a1 = sin t1 * cos f1)
    (ea2 : a2 = sin t1 * sin f1) (ea3 : a3 = cos t1) (eb1 : b1 = sin t2 * cos f2)
    (eb2 : b2 = sin t2 * sin f2) (eb3 : b3 = cos t2)
    (ePd : Pd = a1 * a2 * b1 * b2 + a2 * a3 * b2 * b3 + a3 * a1 * b3 * b1)
    (eSd : Sd = a1 ^ 2 * b1 ^ 2 + a2 ^ 2 * b2 ^ 2 + a3 ^ 2 * b3 ^ 2) :
    Sd + 2 * Pd = (a1 * b1 + a2 * b2 + a3 * b3) ^ 2 := by
  subst eSd ePd eb3 eb2 eb1 ea3 ea2 ea1
  ring

end PairCoefficientsAndDirectionSumsFor
